import Mathlib

/-!
# Disproportionation of Cu(hfac)L in a closed vessel: equilibrium and surface kinetics

In a closed, rigid, isothermal vessel, n₀ moles of A=Cu(hfac)L (hfac: hexafluoroacetylacetonate; L: trimethylphosphine), initially pure at pressure Ps, react: 2A ⇌ Cu(s)+B+2L, with B=Cu(hfac)₂. Gases are ideal; copper is a pure solid of negligible volume. The reacted fraction is x=1−n(A)/n₀; y=2n(B)/n₀, gx=x³/(1−x)², and rho=Ps/p°, with standard pressure p°. Without adsorption, y=x and Ffull is the Helmholtz energy divided by n₀RT; gA, gB, gL, gC are the standard chemical potentials of A, B, L, copper divided by RT.

An assumed mass-action mechanism on sg·n₀ moles of surface sites ∗ comprises adsorption, A+∗ ⇌ I+L, and deposition, 2I ⇌ Cu(s)+B+2∗, where I is adsorbed Cu(hfac). Their forward constants are k1, k2, reverse constants km1, km2, and net rates per site r₁, r₂, so dx/dt=sg·r₁ and dy/dt=2·sg·r₂. The coverage is th=(x−y)/sg; thx is the coverage that balances adsorption. Treating x, y, th as independent, aa1=−∂r₁/∂x, bb1=−∂r₁/∂th, aa2=−∂r₂/∂y.
-/

open Real

namespace DisproportionationOfCuHfacLIn

/-- The partial pressures Ps(1−x), Ps·x/2 and Ps·x of A, B and L, without adsorption, add up to Ps(1 + x/2). -/
theorem total_pressure_from_partial_pressures (x Ps : ℝ) (hx : 0 < x) (hPs : 0 < Ps) :
    Ps * (1 - x) + Ps * x / 2 + Ps * x = Ps * (1 + x / 2) := by
  ring

/-- In Ffull − gA, the standard chemical potentials combine into the single term −(x/2)·ln K, where K = exp(−(gC + gB + 2gL − 2gA)) is the equilibrium constant. The rest is one term u(ln(rho·u) − 1) for each gas, with u = 1−x, x/2 and x. -/
theorem reduced_helmholtz_energy_with_equilibrium_constant (x rho gA gB gL gC Ffull : ℝ) (hx : 0 < x) (hrho : 0 < rho)
    (eFfull : Ffull = (1 - x) * (gA + log (rho * (1 - x)) - 1) + x / 2 * (gB + log (rho * x / 2) - 1) + x * (gL + log (rho * x) - 1) + x / 2 * gC) :
    Ffull - gA = (-(x / 2)) * log (exp (-(gC + gB + 2 * gL - 2 * gA))) + (1 - x) * (log (rho * (1 - x)) - 1) + x / 2 * (log (rho * x / 2) - 1) + x * (log (rho * x) - 1) := by
  subst eFfull
  simp
  ring

/-- With the partial pressures Ps(1−x), Ps·x/2 and Ps·x of A, B and L, the quotient p(B)·p(L)²/p(A)² equals Ps·x³/(2(1−x)²). -/
theorem pressure_quotient_in_reacted_fraction (x Ps : ℝ) (hx : 0 < x) (hPs : 0 < Ps) (hne : (Ps * (1 - x)) ^ 2 ≠ 0)
    (hne1 : 2 * (1 - x) ^ 2 ≠ 0) :
    Ps * x / 2 * (Ps * x) ^ 2 / (Ps * (1 - x)) ^ 2 = Ps * x ^ 3 / (2 * (1 - x) ^ 2) := by
  field_simp

/-- At the coverage thx = K₁(1−x)/(x + K₁(1−x)), where K₁ = k1/km1, the forward and reverse rates of the adsorption step are equal. -/
theorem adsorption_step_balanced_at_coverage (x Ps k1 km1 thx : ℝ) (hx : 0 < x) (hPs : 0 < Ps) (hk1 : 0 < k1) (hkm1 : 0 < km1)
    (hne : x + k1 / km1 * (1 - x) ≠ 0)
    (ethx : thx = k1 / km1 * (1 - x) / (x + k1 / km1 * (1 - x))) :
    k1 * Ps * (1 - x) * (1 - thx) = km1 * Ps * x * thx := by
  subst ethx
  grind

/-- At fixed coverage, minus the derivative of the net adsorption rate r₁ with respect to x is aa1 = Ps(k1(1−th) + km1·th). -/
theorem adsorption_rate_derivative_in_reacted_fraction (x th Ps k1 km1 aa1 : ℝ) (hx : 0 < x) (hth : 0 < th) (hPs : 0 < Ps) (hk1 : 0 < k1)
    (hkm1 : 0 < km1) (eaa1 : aa1 = Ps * (k1 * (1 - th) + km1 * th)) :
    -deriv (fun x ↦ k1 * Ps * (1 - x) * (1 - th) - km1 * Ps * x * th) x = aa1 := by
  subst eaa1
  have hder : HasDerivAt (fun x ↦ k1 * Ps * (1 - x) * (1 - th) - km1 * Ps * x * th) _ x :=
    ((((hasDerivAt_id' _).const_sub 1).const_mul (k1 * Ps)).mul_const (1 - th)).fun_sub (((hasDerivAt_id' _).const_mul (km1 * Ps)).mul_const th)
  rw [hder.deriv]
  ring

/-- At fixed x, minus the derivative of the net adsorption rate r₁ with respect to the coverage is bb1 = k1·Ps(1−x) + km1·Ps·x. -/
theorem adsorption_rate_derivative_in_coverage (x th Ps k1 km1 bb1 : ℝ) (hx : 0 < x) (hth : 0 < th) (hPs : 0 < Ps) (hk1 : 0 < k1)
    (hkm1 : 0 < km1) (ebb1 : bb1 = k1 * Ps * (1 - x) + km1 * Ps * x) :
    -deriv (fun th ↦ k1 * Ps * (1 - x) * (1 - th) - km1 * Ps * x * th) th = bb1 := by
  subst ebb1
  have hder : HasDerivAt (fun th ↦ k1 * Ps * (1 - x) * (1 - th) - km1 * Ps * x * th) _ th :=
    (((hasDerivAt_id' _).const_sub 1).const_mul (k1 * Ps * (1 - x))).fun_sub ((hasDerivAt_id' _).const_mul (km1 * Ps * x))
  rw [hder.deriv]
  ring

/-- At fixed coverage, minus the derivative of the net deposition rate r₂ with respect to y is aa2 = km2·Ps(1−th)²/2. -/
theorem deposition_rate_derivative_in_y (y th Ps k2 km2 aa2 : ℝ) (hy : 0 < y) (hth : 0 < th) (hPs : 0 < Ps) (hk2 : 0 < k2)
    (hkm2 : 0 < km2) (eaa2 : aa2 = km2 * Ps * (1 - th) ^ 2 / 2) :
    -deriv (fun y ↦ k2 * th ^ 2 - km2 * (Ps * y / 2) * (1 - th) ^ 2) y = aa2 := by
  subst eaa2
  have hder : HasDerivAt (fun y ↦ k2 * th ^ 2 - km2 * (Ps * y / 2) * (1 - th) ^ 2) _ y :=
    (((((hasDerivAt_id' _).const_mul Ps).div_const 2).const_mul km2).mul_const ((1 - th) ^ 2)).const_sub (k2 * th ^ 2)
  rw [hder.deriv]
  ring

/-- With the coverage th = (x−y)/sg substituted, the derivative of dx/dt = sg·r₁ with respect to x at fixed y is −sg·aa1 − bb1, with aa1 and bb1 written out. -/
theorem jacobian_entry_xx (x y Ps sg k1 km1 : ℝ) (hx : 0 < x) (hy : 0 < y) (hPs : 0 < Ps) (hsg : 0 < sg)
    (hk1 : 0 < k1) (hkm1 : 0 < km1) :
    deriv (fun x ↦ sg * (k1 * Ps * (1 - x) * (1 - (x - y) / sg) - km1 * Ps * x * ((x - y) / sg))) x = (-sg) * (Ps * (k1 * (1 - (x - y) / sg) + km1 * ((x - y) / sg))) - (k1 * Ps * (1 - x) + km1 * Ps * x) := by
  have hder : HasDerivAt (fun x ↦ sg * (k1 * Ps * (1 - x) * (1 - (x - y) / sg) - km1 * Ps * x * ((x - y) / sg))) _ x :=
    (((((hasDerivAt_id' _).const_sub 1).const_mul (k1 * Ps)).fun_mul ((((hasDerivAt_id' _).sub_const y).div_const sg).const_sub 1)).fun_sub (((hasDerivAt_id' _).const_mul (km1 * Ps)).fun_mul (((hasDerivAt_id' _).sub_const y).div_const sg))).const_mul sg
  rw [hder.deriv]
  field_simp
  ring

/-- With the coverage th = (x−y)/sg substituted, the derivative of dx/dt = sg·r₁ with respect to y at fixed x is bb1. -/
theorem jacobian_entry_xy (x y Ps sg k1 km1 bb1 : ℝ) (hx : 0 < x) (hy : 0 < y) (hPs : 0 < Ps) (hsg : 0 < sg)
    (hk1 : 0 < k1) (hkm1 : 0 < km1) (ebb1 : bb1 = k1 * Ps * (1 - x) + km1 * Ps * x) :
    deriv (fun y ↦ sg * (k1 * Ps * (1 - x) * (1 - (x - y) / sg) - km1 * Ps * x * ((x - y) / sg))) y = bb1 := by
  subst ebb1
  have hder : HasDerivAt (fun y ↦ sg * (k1 * Ps * (1 - x) * (1 - (x - y) / sg) - km1 * Ps * x * ((x - y) / sg))) _ y :=
    ((((((hasDerivAt_id' _).const_sub x).div_const sg).const_sub 1).const_mul (k1 * Ps * (1 - x))).fun_sub ((((hasDerivAt_id' _).const_sub x).div_const sg).const_mul (km1 * Ps * x))).const_mul sg
  rw [hder.deriv]
  field_simp
  ring

/-- With the coverage th = (x−y)/sg substituted, the derivative of dy/dt = 2·sg·r₂ with respect to x at fixed y is 2b₂, where b₂ = 2·k2·th + 2·km2·(Ps·y/2)(1−th). -/
theorem jacobian_entry_yx (x y Ps sg k2 km2 : ℝ) (hx : 0 < x) (hy : 0 < y) (hPs : 0 < Ps) (hsg : 0 < sg)
    (hk2 : 0 < k2) (hkm2 : 0 < km2) :
    deriv (fun x ↦ 2 * sg * (k2 * ((x - y) / sg) ^ 2 - km2 * (Ps * y / 2) * (1 - (x - y) / sg) ^ 2)) x = 2 * (2 * k2 * ((x - y) / sg) + 2 * km2 * (Ps * y / 2) * (1 - (x - y) / sg)) := by
  have hder : HasDerivAt (fun x ↦ 2 * sg * (k2 * ((x - y) / sg) ^ 2 - km2 * (Ps * y / 2) * (1 - (x - y) / sg) ^ 2)) _ x :=
    ((((((hasDerivAt_id' _).sub_const y).div_const sg).fun_pow 2).const_mul k2).fun_sub ((((((hasDerivAt_id' _).sub_const y).div_const sg).const_sub 1).fun_pow 2).const_mul (km2 * (Ps * y / 2)))).const_mul (2 * sg)
  rw [hder.deriv]
  grind

/-- With the coverage th = (x−y)/sg substituted, the derivative of dy/dt = 2·sg·r₂ with respect to y at fixed x is −2·sg·aa2 − 2b₂, with aa2 and b₂ = 2·k2·th + 2·km2·(Ps·y/2)(1−th) written out. -/
theorem jacobian_entry_yy (x y Ps sg k2 km2 : ℝ) (hx : 0 < x) (hy : 0 < y) (hPs : 0 < Ps) (hsg : 0 < sg)
    (hk2 : 0 < k2) (hkm2 : 0 < km2) :
    deriv (fun y ↦ 2 * sg * (k2 * ((x - y) / sg) ^ 2 - km2 * (Ps * y / 2) * (1 - (x - y) / sg) ^ 2)) y = (-2) * sg * (km2 * Ps * (1 - (x - y) / sg) ^ 2 / 2) - 2 * (2 * k2 * ((x - y) / sg) + 2 * km2 * (Ps * y / 2) * (1 - (x - y) / sg)) := by
  have hder : HasDerivAt (fun y ↦ 2 * sg * (k2 * ((x - y) / sg) ^ 2 - km2 * (Ps * y / 2) * (1 - (x - y) / sg) ^ 2)) _ y :=
    ((((((hasDerivAt_id' _).const_sub x).div_const sg).fun_pow 2).const_mul k2).fun_sub (((((hasDerivAt_id' _).const_mul Ps).div_const 2).const_mul km2).fun_mul (((((hasDerivAt_id' _).const_sub x).div_const sg).const_sub 1).fun_pow 2))).const_mul (2 * sg)
  rw [hder.deriv]
  grind

/-- In terms of the copper yield without adsorption, Y = x/2, the dimensionless reaction quotient rho·gx/2 equals rho·4Y³/(1−2Y)². -/
theorem reaction_quotient_in_copper_yield (x rho gx : ℝ) (hx : 0 < x) (hrho : 0 < rho) (hne : (1 - x) ^ 2 ≠ 0)
    (hne1 : (1 - 2 * (x / 2)) ^ 2 ≠ 0) (egx : gx = x ^ 3 / (1 - x) ^ 2) :
    rho * 4 * (x / 2) ^ 3 / (1 - 2 * (x / 2)) ^ 2 = rho * gx / 2 := by
  subst egx
  ring

end DisproportionationOfCuHfacLIn
